import Mathlib

/-!
# Phonon emission in a valley transition: coupling and rate prefactor

An excited valley state in a Si/SiGe quantum dot decays at zero temperature by emitting one acoustic phonon. The solid is homogeneous and isotropic, the phonon wavelength is long compared with the electron states, and the transition dipole is perpendicular to the growth axis z. The strain ε shifts both valleys by a·Tr ε + b·ε_zz.

In the first theorem, a is the dilation potential, b the uniaxial potential, and m the cosine of the angle between the phonon wave vector and z. All three are taken as positive.

In the second theorem, hb is the reduced Planck constant ħ, rh the mass density, w0 the angular frequency of the phonon, v the sound speed of the phonon branch, and x0 the dipole length, which is the magnitude of the position matrix element between the two states.
-/

open Real

namespace PhononEmissionInAValleyTransition

/-- For the coupling vector a·q̂ + b·m·ẑ, with q̂ the phonon direction and ẑ the growth axis, the squared length minus the squared longitudinal coupling a + b·m² is b²m²(1 − m²). This is the squared coupling of the transverse mode polarised in the plane of q̂ and ẑ. -/
theorem transverse_coupling_sq_eq_total_sub_longitudinal (a b m : ℝ) (ha : 0 < a) (hb : 0 < b) (hm : 0 < m) :
    a ^ 2 + 2 * a * b * m ^ 2 + b ^ 2 * m ^ 2 - (a + b * m ^ 2) ^ 2 = b ^ 2 * m ^ 2 * (1 - m ^ 2) := by
  ring

/-- The golden-rule factors for one phonon branch, with wave number w0/v and the azimuthal integral π inserted, multiply to w0⁵x0²/(8π·rh·hb·v⁷). This is the factor in front of the remaining polar integral in the decay rate. -/
theorem golden_rule_prefactor_eq (hb rh w0 v x0 : ℝ) (hhb : 0 < hb) (hrh : 0 < rh) (hw0 : 0 < w0) (hv : 0 < v)
    (hx0 : 0 < x0) :
    2 * π / hb * (1 / (2 * π) ^ 3) * (hb / (2 * rh * w0)) * (w0 / v) ^ 6 * x0 ^ 2 * π / (hb * v) = w0 ^ 5 * x0 ^ 2 / (8 * π * rh * hb * v ^ 7) := by
  field_simp
  ring

end PhononEmissionInAValleyTransition
